import Mathlib

/-!
# Jahn–Teller constants of a D₃ₕ defect from well depths and distortion amplitude

A defect with D₃ₕ symmetry has an orbital doublet E′ coupled to an e′ distortion of amplitude r and angle p. Nuclei are static. With force constant K and linear and quadratic Jahn–Teller constants F and g, the lower adiabatic energy is V = K r²/2 − r·Sq, where Sq = √(F² + g²r² + 2Fgr cos 3p).

For F > 0 and 0 < 2g < K, the lowest points on the rays p = 0 (minimum, upper sign) and p = π (saddle, lower sign) have amplitudes F/(K ∓ 2g) and depths F²/(2(K ∓ 2g)) below the undistorted energy. These formulas are taken as given.

A is the minimum's depth, B the saddle's depth and x the minimum's amplitude, all positive. The values of F, K and g inferred from them are Fx = 2A/x, Kx = A(A + B)/(x²B) and gx = A(A − B)/(2x²B).
-/

open Real

namespace JahnTellerConstantsOfAD

/-- The lower adiabatic energy takes the same value at the angles p and −p, for positive amplitude r and positive p. -/
theorem lower_energy_invariant_under_reflection (r p K F g Sq V : ℝ) (hr : 0 < r) (hp : 0 < p) (hK : 0 < K) (hF : 0 < F) (hg : 0 < g)
    (eSq : Sq = √(F ^ 2 + g ^ 2 * r ^ 2 + 2 * F * g * r * cos (3 * p)))
    (eV : V = K * r ^ 2 / 2 - r * Sq) :
    K * r ^ 2 / 2 - r * √(F ^ 2 + g ^ 2 * r ^ 2 + 2 * F * g * r * cos (3 * (-p))) = V := by
  subst eV eSq
  norm_num

/-- With the inferred constants, the formula Fx/(Kx − 2gx) for the amplitude of the minimum returns x, provided its denominator is nonzero. -/
theorem inferred_constants_reproduce_minimum_amplitude (A B x Fx Kx gx : ℝ) (hA : 0 < A) (hB : 0 < B) (hx : 0 < x) (hne : Kx - 2 * gx ≠ 0)
    (eFx : Fx = 2 * A / x) (eKx : Kx = A * (A + B) / (x ^ 2 * B))
    (egx : gx = A * (A - B) / (2 * x ^ 2 * B)) :
    Fx / (Kx - 2 * gx) = x := by
  subst egx eKx eFx
  grind

/-- With the inferred constants, the formula Fx²/(2(Kx + 2gx)) for the depth of the saddle returns B, provided its denominator is nonzero. -/
theorem inferred_constants_reproduce_saddle_depth (A B x Fx Kx gx : ℝ) (hA : 0 < A) (hB : 0 < B) (hx : 0 < x) (hne : 2 * (Kx + 2 * gx) ≠ 0)
    (eFx : Fx = 2 * A / x) (eKx : Kx = A * (A + B) / (x ^ 2 * B))
    (egx : gx = A * (A - B) / (2 * x ^ 2 * B)) :
    Fx ^ 2 / (2 * (Kx + 2 * gx)) = B := by
  subst egx eKx eFx
  grind

/-- At fixed B and x, the logarithmic derivative of the inferred force constant with respect to the depth of the minimum is (A/Kx) ∂Kx/∂A = 1 + A/(A + B). -/
theorem force_constant_log_derivative_wrt_minimum_depth (A B x Kx : ℝ) (hA : 0 < A) (hB : 0 < B) (hx : 0 < x)
    (eKx : Kx = A * (A + B) / (x ^ 2 * B)) :
    A * deriv (fun A ↦ A * (A + B) / (x ^ 2 * B)) A / Kx = 1 + A / (A + B) := by
  subst eKx
  have hder : HasDerivAt (fun A ↦ A * (A + B) / (x ^ 2 * B)) _ A :=
    ((hasDerivAt_id' _).fun_mul ((hasDerivAt_id' _).add_const B)).div_const (x ^ 2 * B)
  rw [hder.deriv]
  field_simp

/-- At fixed A and x, the logarithmic derivative of the inferred force constant with respect to the depth of the saddle is (B/Kx) ∂Kx/∂B = −A/(A + B). -/
theorem force_constant_log_derivative_wrt_saddle_depth (A B x Kx : ℝ) (hA : 0 < A) (hB : 0 < B) (hx : 0 < x)
    (eKx : Kx = A * (A + B) / (x ^ 2 * B)) :
    B * deriv (fun B ↦ A * (A + B) / (x ^ 2 * B)) B / Kx = (-A) / (A + B) := by
  subst eKx
  have hder : HasDerivAt (fun B ↦ A * (A + B) / (x ^ 2 * B)) _ B :=
    (((hasDerivAt_id' _).const_add A).const_mul A).fun_div ((hasDerivAt_id' _).const_mul (x ^ 2)) (by positivity)
  rw [hder.deriv]
  field_simp
  ring

/-- At fixed depths A and B, the logarithmic derivative of the inferred force constant with respect to the amplitude of the minimum is (x/Kx) ∂Kx/∂x = −2. -/
theorem force_constant_log_derivative_wrt_amplitude (A B x Kx : ℝ) (hA : 0 < A) (hB : 0 < B) (hx : 0 < x)
    (eKx : Kx = A * (A + B) / (x ^ 2 * B)) :
    x * deriv (fun x ↦ A * (A + B) / (x ^ 2 * B)) x / Kx = -2 := by
  subst eKx
  have hder : HasDerivAt (fun x ↦ A * (A + B) / (x ^ 2 * B)) _ x :=
    (hasDerivAt_const _ (A * (A + B))).fun_div (((hasDerivAt_id' _).fun_pow 2).mul_const B) (by positivity)
  rw [hder.deriv]
  field_simp
  ring

/-- At fixed B and x, and for A ≠ B, the logarithmic derivative of the inferred quadratic Jahn–Teller constant with respect to the depth of the minimum is (A/gx) ∂gx/∂A = 1 + A/(A − B). -/
theorem quadratic_coupling_log_derivative_wrt_minimum_depth (A B x gx : ℝ) (hA : 0 < A) (hB : 0 < B) (hx : 0 < x) (hne : gx ≠ 0) (hne1 : A - B ≠ 0)
    (egx : gx = A * (A - B) / (2 * x ^ 2 * B)) :
    A * deriv (fun A ↦ A * (A - B) / (2 * x ^ 2 * B)) A / gx = 1 + A / (A - B) := by
  subst egx
  have hder : HasDerivAt (fun A ↦ A * (A - B) / (2 * x ^ 2 * B)) _ A :=
    ((hasDerivAt_id' _).fun_mul ((hasDerivAt_id' _).sub_const B)).div_const (2 * x ^ 2 * B)
  rw [hder.deriv]
  field_simp

/-- At fixed A and x, and for A ≠ B, the logarithmic derivative of the inferred quadratic Jahn–Teller constant with respect to the depth of the saddle is (B/gx) ∂gx/∂B = −A/(A − B). -/
theorem quadratic_coupling_log_derivative_wrt_saddle_depth (A B x gx : ℝ) (hA : 0 < A) (hB : 0 < B) (hx : 0 < x) (hne : gx ≠ 0) (hne1 : A - B ≠ 0)
    (egx : gx = A * (A - B) / (2 * x ^ 2 * B)) :
    B * deriv (fun B ↦ A * (A - B) / (2 * x ^ 2 * B)) B / gx = (-A) / (A - B) := by
  subst egx
  have hder : HasDerivAt (fun B ↦ A * (A - B) / (2 * x ^ 2 * B)) _ B :=
    (((hasDerivAt_id' _).const_sub A).const_mul A).fun_div ((hasDerivAt_id' _).const_mul (2 * x ^ 2)) (by positivity)
  rw [hder.deriv]
  field_simp
  ring

/-- At fixed depths A and B, and for gx ≠ 0, the logarithmic derivative of the inferred quadratic Jahn–Teller constant with respect to the amplitude of the minimum is (x/gx) ∂gx/∂x = −2. -/
theorem quadratic_coupling_log_derivative_wrt_amplitude (A B x gx : ℝ) (hA : 0 < A) (hB : 0 < B) (hx : 0 < x) (hne : gx ≠ 0)
    (egx : gx = A * (A - B) / (2 * x ^ 2 * B)) :
    x * deriv (fun x ↦ A * (A - B) / (2 * x ^ 2 * B)) x / gx = -2 := by
  subst egx
  have hder : HasDerivAt (fun x ↦ A * (A - B) / (2 * x ^ 2 * B)) _ x :=
    (hasDerivAt_const _ (A * (A - B))).fun_div ((((hasDerivAt_id' _).fun_pow 2).const_mul 2).mul_const B) (by positivity)
  rw [hder.deriv]
  grind

end JahnTellerConstantsOfAD
